import Mathlib

/-!
# Tool measurement uncertainty from comparison with an imperfect reference

A tool and a reference each measure the thickness of the same films. The tool reading is linear in the true thickness plus an error. Tool and reference errors are independent, with mean zero and standard deviations tau and u.

B is the slope of a line of tool reading against thickness: a trial line in the first four theorems, the true line in the last. r is one film's tool reading minus the line's value at its reference thickness. mxx and myy are the sample variances of the reference values and tool readings, and mxy is their sample covariance. A line of slope B through the mean point has vertical residual variance myy − 2·B·mxy + B²·mxx. lam is the ratio of tool to reference error variance, tau²/u². G is the limit of the sample variance of the true thicknesses for many films.
-/

open Real

namespace ToolMeasurementUncertaintyFromComparisonWith

/-- For a fitted thickness that differs from the reference value by B·u²·r/(tau² + B²·u²), the squared thickness deviation divided by u² plus the squared reading deviation divided by tau² equals r²/(tau² + B²·u²). -/
theorem weighted_squared_distance_at_fitted_thickness (B u tau r : ℝ) (hB : 0 < B) (hu : 0 < u) (htau : 0 < tau) (hr : 0 < r) :
    (B * u ^ 2 * r / (tau ^ 2 + B ^ 2 * u ^ 2)) ^ 2 / u ^ 2 + (r - B * (B * u ^ 2 * r / (tau ^ 2 + B ^ 2 * u ^ 2))) ^ 2 / tau ^ 2 = r ^ 2 / (tau ^ 2 + B ^ 2 * u ^ 2) := by
  field_simp
  ring

/-- The derivative with respect to the slope B of the vertical residual variance divided by lam + B² is 2·(B²·mxy + B·(lam·mxx − myy) − lam·mxy)/(lam + B²)². -/
theorem deriv_weighted_residual_variance_wrt_slope (B lam mxx mxy myy : ℝ) (hB : 0 < B) (hlam : 0 < lam) (hmxx : 0 < mxx) (hmxy : 0 < mxy)
    (hmyy : 0 < myy) :
    deriv (fun B ↦ (myy - 2 * B * mxy + B ^ 2 * mxx) / (lam + B ^ 2)) B = 2 * (B ^ 2 * mxy + B * (lam * mxx - myy) - lam * mxy) / (lam + B ^ 2) ^ 2 := by
  have hder : HasDerivAt (fun B ↦ (myy - 2 * B * mxy + B ^ 2 * mxx) / (lam + B ^ 2)) _ B :=
    (((((hasDerivAt_id' _).const_mul 2).mul_const mxy).const_sub myy).fun_add (((hasDerivAt_id' _).fun_pow 2).mul_const mxx)).fun_div (((hasDerivAt_id' _).fun_pow 2).const_add lam) (by positivity)
  rw [hder.deriv]
  ring

/-- If the tool error variance is taken as the vertical residual variance minus B²·u², the expression B²·mxy + B·(lam·mxx − myy) − lam·mxy equals the vertical residual variance times B·(mxx − u²) − mxy, divided by u². -/
theorem slope_quadratic_factorises_for_self_consistent_tool_variance (B u mxx mxy myy : ℝ) (hB : 0 < B) (hu : 0 < u) (hmxx : 0 < mxx) (hmxy : 0 < mxy)
    (hmyy : 0 < myy) :
    B ^ 2 * mxy + B * ((myy - 2 * B * mxy + B ^ 2 * mxx - B ^ 2 * u ^ 2) / u ^ 2 * mxx - myy) - (myy - 2 * B * mxy + B ^ 2 * mxx - B ^ 2 * u ^ 2) / u ^ 2 * mxy = (myy - 2 * B * mxy + B ^ 2 * mxx) * (B * (mxx - u ^ 2) - mxy) / u ^ 2 := by
  field_simp
  ring

/-- The vertical residual variance minus B²·u² equals myy − mxy²/(mxx − u²) plus (mxx − u²) times the squared difference between B and the errors-in-variables slope mxy/(mxx − u²). -/
theorem corrected_residual_variance_complete_square (B u mxx mxy myy : ℝ) (hB : 0 < B) (hu : 0 < u) (hmxx : 0 < mxx) (hmxy : 0 < mxy)
    (hmyy : 0 < myy) (hne : mxx - u ^ 2 ≠ 0) :
    myy - 2 * B * mxy + B ^ 2 * mxx - B ^ 2 * u ^ 2 = myy - mxy ^ 2 / (mxx - u ^ 2) + (mxx - u ^ 2) * (B - mxy / (mxx - u ^ 2)) ^ 2 := by
  field_simp
  ring

/-- With the many-film limits of the variances and covariance, the residual variance of the ordinary least-squares line minus its squared slope times u² equals tau² + κ·(1 − κ)·B²·u², where κ = G/(G + u²). -/
theorem least_squares_corrected_variance_excess (B u tau G : ℝ) (hB : 0 < B) (hu : 0 < u) (htau : 0 < tau) (hG : 0 < G) :
    B ^ 2 * G + tau ^ 2 - (B * G) ^ 2 / (G + u ^ 2) - (B * G / (G + u ^ 2)) ^ 2 * u ^ 2 = tau ^ 2 + G / (G + u ^ 2) * (1 - G / (G + u ^ 2)) * B ^ 2 * u ^ 2 := by
  field_simp
  ring

end ToolMeasurementUncertaintyFromComparisonWith
